import Mathlib

/-!
# Interface charging in a leaky two-layer stack at fixed voltage and at fixed current

Two layers in series, such as GaN on leaky AlN, have thicknesses d1, d2, constant permittivities ep1, ep2 and constant conductivities g1, g2, and no interior free charge. Fields and currents count positive from layer 1 to layer 2. Interface charge means free charge per area beyond that compensating the zero-field polarisation step: ep2·(field 2) − ep1·(field 1), initially zero. The time since switch-on is tm.

At fixed voltage vb, abbreviate capn = ep1·d2 + ep2·d1 and cond = g1·d2 + g2·d1; the charging time is capn/cond. The interface charge is sigt, its final value sinf, and the layer fields are E1t, E2t. JT is the closed-form expression for the supplied current density.

At fixed supplied current density jc, starting from zero fields, the layer fields are Ec1, Ec2.

These quantities are given by explicit formulas in the hypotheses. Layer parameters, vb, jc and tm are positive; derivatives are with respect to tm.
-/

open Real

namespace InterfaceChargingInALeakyTwo

/-- At fixed voltage, the time derivative of the interface charge sinf·(1 − exp(−tm·cond/capn)) equals g1·E1t − g2·E2t, the conduction current density arriving from layer 1 minus that leaving into layer 2. -/
theorem fixed_voltage_charging_rate_eq_conduction_current_difference (ep1 ep2 g1 g2 d1 d2 vb tm capn cond sinf sigt E1t E2t : ℝ) (hep1 : 0 < ep1)
    (hep2 : 0 < ep2) (hg1 : 0 < g1) (hg2 : 0 < g2) (hd1 : 0 < d1) (hd2 : 0 < d2)
    (hvb : 0 < vb) (htm : 0 < tm) (ecapn : capn = ep1 * d2 + ep2 * d1)
    (econd : cond = g1 * d2 + g2 * d1) (esinf : sinf = vb * (g1 * ep2 - g2 * ep1) / cond)
    (esigt : sigt = sinf * (1 - exp ((-tm) * cond / capn)))
    (eE1t : E1t = (ep2 * vb - d2 * sigt) / capn) (eE2t : E2t = (ep1 * vb + d1 * sigt) / capn) :
    deriv (fun tm ↦ vb * (g1 * ep2 - g2 * ep1) / (g1 * d2 + g2 * d1) * (1 - exp ((-tm) * (g1 * d2 + g2 * d1) / (ep1 * d2 + ep2 * d1)))) tm = g1 * E1t - g2 * E2t := by
  subst eE2t eE1t esigt esinf econd ecapn
  have hder : HasDerivAt (fun tm ↦ vb * (g1 * ep2 - g2 * ep1) / (g1 * d2 + g2 * d1) * (1 - exp ((-tm) * (g1 * d2 + g2 * d1) / (ep1 * d2 + ep2 * d1)))) _ tm :=
    ((((hasDerivAt_id' _).fun_neg.mul_const (g1 * d2 + g2 * d1)).div_const (ep1 * d2 + ep2 * d1)).exp.const_sub 1).const_mul (vb * (g1 * ep2 - g2 * ep1) / (g1 * d2 + g2 * d1))
  rw [hder.deriv]
  field_simp
  ring

/-- At fixed voltage, the conduction plus displacement current density in layer 1 equals JT: the steady value g1·g2·vb/cond plus the decaying term d1·d2·cond·sinf²/(capn²·vb)·exp(−tm·cond/capn). -/
theorem fixed_voltage_total_current_in_layer_one (ep1 ep2 g1 g2 d1 d2 vb tm capn cond sinf sigt E1t JT : ℝ) (hep1 : 0 < ep1)
    (hep2 : 0 < ep2) (hg1 : 0 < g1) (hg2 : 0 < g2) (hd1 : 0 < d1) (hd2 : 0 < d2)
    (hvb : 0 < vb) (htm : 0 < tm) (ecapn : capn = ep1 * d2 + ep2 * d1)
    (econd : cond = g1 * d2 + g2 * d1) (esinf : sinf = vb * (g1 * ep2 - g2 * ep1) / cond)
    (esigt : sigt = sinf * (1 - exp ((-tm) * cond / capn)))
    (eE1t : E1t = (ep2 * vb - d2 * sigt) / capn)
    (eJT : JT = g1 * g2 * vb / cond + d1 * d2 * cond * sinf ^ 2 / (capn ^ 2 * vb) * exp ((-tm) * cond / capn)) :
    g1 * E1t + ep1 * deriv (fun tm ↦ (ep2 * vb - d2 * (vb * (g1 * ep2 - g2 * ep1) / (g1 * d2 + g2 * d1) * (1 - exp ((-tm) * (g1 * d2 + g2 * d1) / (ep1 * d2 + ep2 * d1))))) / (ep1 * d2 + ep2 * d1)) tm = JT := by
  subst eJT eE1t esigt esinf econd ecapn
  have hder : HasDerivAt (fun tm ↦ (ep2 * vb - d2 * (vb * (g1 * ep2 - g2 * ep1) / (g1 * d2 + g2 * d1) * (1 - exp ((-tm) * (g1 * d2 + g2 * d1) / (ep1 * d2 + ep2 * d1))))) / (ep1 * d2 + ep2 * d1)) _ tm :=
    (((((((hasDerivAt_id' _).fun_neg.mul_const (g1 * d2 + g2 * d1)).div_const (ep1 * d2 + ep2 * d1)).exp.const_sub 1).const_mul (vb * (g1 * ep2 - g2 * ep1) / (g1 * d2 + g2 * d1))).const_mul d2).const_sub (ep2 * vb)).div_const (ep1 * d2 + ep2 * d1)
  rw [hder.deriv]
  field_simp
  ring

/-- At fixed voltage, the conduction plus displacement current density in layer 2 equals the same expression JT as in layer 1. -/
theorem fixed_voltage_total_current_in_layer_two (ep1 ep2 g1 g2 d1 d2 vb tm capn cond sinf sigt E2t JT : ℝ) (hep1 : 0 < ep1)
    (hep2 : 0 < ep2) (hg1 : 0 < g1) (hg2 : 0 < g2) (hd1 : 0 < d1) (hd2 : 0 < d2)
    (hvb : 0 < vb) (htm : 0 < tm) (ecapn : capn = ep1 * d2 + ep2 * d1)
    (econd : cond = g1 * d2 + g2 * d1) (esinf : sinf = vb * (g1 * ep2 - g2 * ep1) / cond)
    (esigt : sigt = sinf * (1 - exp ((-tm) * cond / capn)))
    (eE2t : E2t = (ep1 * vb + d1 * sigt) / capn)
    (eJT : JT = g1 * g2 * vb / cond + d1 * d2 * cond * sinf ^ 2 / (capn ^ 2 * vb) * exp ((-tm) * cond / capn)) :
    g2 * E2t + ep2 * deriv (fun tm ↦ (ep1 * vb + d1 * (vb * (g1 * ep2 - g2 * ep1) / (g1 * d2 + g2 * d1) * (1 - exp ((-tm) * (g1 * d2 + g2 * d1) / (ep1 * d2 + ep2 * d1))))) / (ep1 * d2 + ep2 * d1)) tm = JT := by
  subst eJT eE2t esigt esinf econd ecapn
  have hder : HasDerivAt (fun tm ↦ (ep1 * vb + d1 * (vb * (g1 * ep2 - g2 * ep1) / (g1 * d2 + g2 * d1) * (1 - exp ((-tm) * (g1 * d2 + g2 * d1) / (ep1 * d2 + ep2 * d1))))) / (ep1 * d2 + ep2 * d1)) _ tm :=
    (((((((hasDerivAt_id' _).fun_neg.mul_const (g1 * d2 + g2 * d1)).div_const (ep1 * d2 + ep2 * d1)).exp.const_sub 1).const_mul (vb * (g1 * ep2 - g2 * ep1) / (g1 * d2 + g2 * d1))).const_mul d1).const_add (ep1 * vb)).div_const (ep1 * d2 + ep2 * d1)
  rw [hder.deriv]
  field_simp
  ring

/-- For the field Ec1 = (jc/g1)·(1 − exp(−g1·tm/ep1)), the conduction plus displacement current density in layer 1 equals the supplied current density jc. -/
theorem fixed_current_layer_one_field_carries_supplied_current (ep1 g1 jc tm Ec1 : ℝ) (hep1 : 0 < ep1) (hg1 : 0 < g1) (hjc : 0 < jc) (htm : 0 < tm)
    (eEc1 : Ec1 = jc / g1 * (1 - exp ((-g1) * tm / ep1))) :
    g1 * Ec1 + ep1 * deriv (fun tm ↦ jc / g1 * (1 - exp ((-g1) * tm / ep1))) tm = jc := by
  subst eEc1
  have hder : HasDerivAt (fun tm ↦ jc / g1 * (1 - exp ((-g1) * tm / ep1))) _ tm :=
    ((((hasDerivAt_id' _).const_mul (-g1)).div_const ep1).exp.const_sub 1).const_mul (jc / g1)
  rw [hder.deriv]
  field_simp
  ring

/-- At fixed current, with each field rising exponentially with its own layer's relaxation time (ep1/g1 or ep2/g2), the time derivative of the interface charge ep2·Ec2 − ep1·Ec1 equals the difference of the conduction current densities, g1·Ec1 − g2·Ec2. -/
theorem fixed_current_charging_rate_eq_conduction_current_difference (ep1 ep2 g1 g2 jc tm Ec1 Ec2 : ℝ) (hep1 : 0 < ep1) (hep2 : 0 < ep2) (hg1 : 0 < g1)
    (hg2 : 0 < g2) (hjc : 0 < jc) (htm : 0 < tm)
    (eEc1 : Ec1 = jc / g1 * (1 - exp ((-g1) * tm / ep1)))
    (eEc2 : Ec2 = jc / g2 * (1 - exp ((-g2) * tm / ep2))) :
    deriv (fun tm ↦ ep2 * (jc / g2 * (1 - exp ((-g2) * tm / ep2))) - ep1 * (jc / g1 * (1 - exp ((-g1) * tm / ep1)))) tm = g1 * Ec1 - g2 * Ec2 := by
  subst eEc2 eEc1
  have hder : HasDerivAt (fun tm ↦ ep2 * (jc / g2 * (1 - exp ((-g2) * tm / ep2))) - ep1 * (jc / g1 * (1 - exp ((-g1) * tm / ep1)))) _ tm :=
    ((((((hasDerivAt_id' _).const_mul (-g2)).div_const ep2).exp.const_sub 1).const_mul (jc / g2)).const_mul ep2).fun_sub ((((((hasDerivAt_id' _).const_mul (-g1)).div_const ep1).exp.const_sub 1).const_mul (jc / g1)).const_mul ep1)
  rw [hder.deriv]
  field_simp
  ring

end InterfaceChargingInALeakyTwo
